import Mathlib

/-!
# Dividing Monte Carlo samples among the three total energies of a fundamental gap

The fundamental gap E(N+1) + E(N−1) − 2E(N) of an N-electron cell is estimated from three long, independent quantum Monte Carlo runs. A run with weight c (1, 1, −2), per-sample standard deviation s and common serial-correlation factor g contributes c²gs²/(sample count) to the gap's variance.

In the first theorem, m1, m2, m3 are the sample counts (treated as continuous), a1, a2, a3 the runs' values of |c|s√g, and Ms and As their respective sums.

The other two concern Q, the sample count needed for a given error, relative to a baseline with equal s and the optimal division 1:1:2 (charged:charged:neutral). In the second, x is the neutral run's share of the samples. In the third, x is the factor multiplying s in both charged runs, giving Q = (1+x²)/2 at the division 1:1:2 and Q = (1+x)²/4 at the optimal division x:x:2.
-/

open Real

namespace DividingMonteCarloSamplesAmongThe

/-- For positive aj and mj, the variance of the gap, Σ aj²/mj over the three runs, equals As²/Ms plus the sum of weighted squares Σ mj (aj/mj − As/Ms)². -/
theorem gap_variance_eq_base_term_plus_weighted_squares (a1 a2 a3 m1 m2 m3 As Ms : ℝ) (ha1 : 0 < a1) (ha2 : 0 < a2) (ha3 : 0 < a3) (hm1 : 0 < m1)
    (hm2 : 0 < m2) (hm3 : 0 < m3) (eAs : As = a1 + a2 + a3) (eMs : Ms = m1 + m2 + m3) :
    a1 ^ 2 / m1 + a2 ^ 2 / m2 + a3 ^ 2 / m3 = As ^ 2 / Ms + m1 * (a1 / m1 - As / Ms) ^ 2 + m2 * (a2 / m2 - As / Ms) ^ 2 + m3 * (a3 / m3 - As / Ms) ^ 2 := by
  subst eMs eAs
  field_simp
  ring

/-- With equal variance per sample, a share x of the samples in the neutral run and (1 − x)/2 in each charged run, the relative sample count Q = [2/((1 − x)/2) + 4/x]/16 equals 1/(1 − (1 − 2x)²). -/
theorem relative_sample_count_for_neutral_share (x : ℝ) (hx : 0 < x) (hne : (1 - x) / 2 ≠ 0) (hne1 : 1 - (1 - 2 * x) ^ 2 ≠ 0) :
    (2 / ((1 - x) / 2) + 4 / x) / 16 = 1 / (1 - (1 - 2 * x) ^ 2) := by
  grind

/-- When the standard deviation per sample of both charged runs is x times that of the neutral run, the relative sample count (1 + x²)/2 of the division 1:1:2 minus the count (1 + x)²/4 of the division x:x:2 equals (x − 1)²/4. -/
theorem excess_sample_count_of_keeping_baseline_division (x : ℝ) (hx : 0 < x) :
    (1 + x ^ 2) / 2 - (1 + x) ^ 2 / 4 = (x - 1) ^ 2 / 4 := by
  ring

end DividingMonteCarloSamplesAmongThe
